import Mathlib

/-!
# Inversion charge in a long-channel MOSFET

Consider a long n-channel MOSFET with grounded source and bulk, constant mobility, slope factor nn and thermal voltage ph = k_BT/e. The inversion charge per area is assumed linear in the surface potential, and the electrons obey Boltzmann statistics. With q the magnitude of this charge in units of 2·nn·C_ox·ph (C_ox: oxide capacitance per area), these premises give 2q + ln q = (VP − V)/ph. Here V is the electron quasi-Fermi potential, VP = (V_G − VT)/nn, V_G is the gate voltage and VT the threshold voltage. At the source, V = 0 and q = qs. In saturation, the inversion coefficient IC, the drain current divided by the specific current, equals qs² + qs. The variable x denotes q in the theorem on the quasi-Fermi potential and IC in the theorem on the source charge solving the quadratic; log is the natural logarithm.
-/

open Real

namespace InversionChargeInALongChannel

/-- For positive ph and fixed positive VP, the quasi-Fermi potential V = VP − ph·(2x + ln x) has derivative −ph·(2 + 1/x) with respect to the normalized inversion charge x > 0. -/
theorem quasi_fermi_potential_deriv_wrt_charge (x ph VP : ℝ) (hx : 0 < x) (hph : 0 < ph) (hVP : 0 < VP) :
    deriv (fun x ↦ VP - ph * (2 * x + log x)) x = (-ph) * (2 + 1 / x) := by
  have hder : HasDerivAt (fun x ↦ VP - ph * (2 * x + log x)) _ x :=
    ((((hasDerivAt_id' _).const_mul 2).fun_add ((hasDerivAt_id' _).log (by positivity))).const_mul ph).const_sub VP
  rw [hder.deriv]
  ring

/-- For an inversion coefficient x > 0, the normalized source charge qs = √(1/4 + x) − 1/2 satisfies the saturation relation qs² + qs = x. -/
theorem source_charge_solves_saturation_quadratic (x : ℝ) (hx : 0 < x) :
    (√(1 / 4 + x) - 1 / 2) ^ 2 + (√(1 / 4 + x) - 1 / 2) = x := by
  grind

/-- For positive qs, nn, ph and VT, the derivative of the gate voltage V_G = VT + nn·ph·(2qs + ln qs) with respect to the normalized source charge qs, assumed nonzero, has the reciprocal qs/(nn·ph·(2qs + 1)). -/
theorem reciprocal_of_gate_voltage_deriv_wrt_source_charge (qs nn ph VT : ℝ) (hqs : 0 < qs) (hnn : 0 < nn) (hph : 0 < ph) (hVT : 0 < VT)
    (hne : deriv (fun qs ↦ VT + nn * ph * (2 * qs + log qs)) qs ≠ 0) :
    1 / deriv (fun qs ↦ VT + nn * ph * (2 * qs + log qs)) qs = qs / (nn * ph * (2 * qs + 1)) := by
  have hder : HasDerivAt (fun qs ↦ VT + nn * ph * (2 * qs + log qs)) _ qs :=
    ((((hasDerivAt_id' _).const_mul 2).fun_add ((hasDerivAt_id' _).log (by positivity))).const_mul (nn * ph)).const_add VT
  rw [hder.deriv]
  field_simp

end InversionChargeInALongChannel
